import Mathlib

/-!
# Deming regression for matching two XRF thickness tools: the slope and its errors

Two X-ray fluorescence tools each read the thickness of n cobalt films once. The true thicknesses (first tool's scale) are fixed unknowns whose sample variance tends to V; the second tool responds linearly, with true slope t. Errors are independent and normal, with variances s and l·s respectively; l is known. The readings have means x, y and centred sums of squares and products sxx, syy, sxy. For a trial line of slope b, r is a film's second reading minus the line's value at its first reading, and d is its trial thickness minus its first reading. Maximum likelihood minimises the weighted sum of squared residuals, which is Q(b) after fitting thicknesses and intercept. Fb is the quadratic F(b) in Q's derivative, Rf the square root of its discriminant, bf its positive root (the Deming slope), and vb the fitted slope's variance.
-/

open Real

namespace DemingRegressionForMatchingTwoXrf

/-- For positive b, d, r and l, one film's weighted squared residuals d² + (r − bd)²/l equal (l + b²)/l times the square of d − br/(l + b²), plus the remainder r²/(l + b²), which does not contain d. -/
theorem film_residual_complete_square (b d r l : ℝ) (hb : 0 < b) (hd : 0 < d) (hr : 0 < r) (hl : 0 < l) :
    d ^ 2 + (r - b * d) ^ 2 / l = (l + b ^ 2) / l * (d - b * r / (l + b ^ 2)) ^ 2 + r ^ 2 / (l + b ^ 2) := by
  field_simp
  ring

/-- At a positive slope b, the residual sum Q(b) = (syy − 2b·sxy + b²·sxx)/(l + b²) has the derivative 2F(b)/(l + b²)², where F(b) = sxy·b² + (l·sxx − syy)b − l·sxy. -/
theorem residual_sum_deriv_slope (b l sxx syy sxy Fb : ℝ) (hb : 0 < b) (hl : 0 < l) (hsxx : 0 < sxx) (hsyy : 0 < syy)
    (hsxy : 0 < sxy) (eFb : Fb = sxy * b ^ 2 + (l * sxx - syy) * b - l * sxy) :
    deriv (fun b ↦ (syy - 2 * b * sxy + b ^ 2 * sxx) / (l + b ^ 2)) b = 2 * Fb / (l + b ^ 2) ^ 2 := by
  subst eFb
  have hder : HasDerivAt (fun b ↦ (syy - 2 * b * sxy + b ^ 2 * sxx) / (l + b ^ 2)) _ b :=
    (((((hasDerivAt_id' _).const_mul 2).mul_const sxy).const_sub syy).fun_add (((hasDerivAt_id' _).fun_pow 2).mul_const sxx)).fun_div (((hasDerivAt_id' _).fun_pow 2).const_add l) (by positivity)
  rw [hder.deriv]
  ring

/-- With sxx, sxy and syy replaced by V + s, tV and t²V + l·s, the large-sample limits of these sums divided by n − 1, the quadratic F(b) factors as V(b − t)(tb + l). -/
theorem slope_quadratic_factors_at_limiting_sums (b t l s V : ℝ) (hb : 0 < b) (ht : 0 < t) (hl : 0 < l) (hs : 0 < s) (hV : 0 < V) :
    t * V * b ^ 2 + (l * (V + s) - (t ^ 2 * V + l * s)) * b - l * (t * V) = V * (b - t) * (t * b + l) := by
  ring

/-- The expression l·s(c²V + s)/V² with c² = 1 + t²/l, which stands for n − 1 times the leading-order variance of the fitted slope, equals [(l + t²)sV + l·s²]/V². -/
theorem slope_variance_coefficient_expanded (t l s V : ℝ) (ht : 0 < t) (hl : 0 < l) (hs : 0 < s) (hV : 0 < V) :
    l * s * ((1 + t ^ 2 / l) * V + s) / V ^ 2 = ((l + t ^ 2) * s * V + l * s ^ 2) / V ^ 2 := by
  field_simp

/-- For the intercept y − bx, the squared partial derivatives with respect to x, y and b, weighted by the variances s/n, l·s/n and vb, add up to (l + b²)s/n + x²·vb. -/
theorem intercept_error_propagation (b x y l s n vb : ℝ) (hb : 0 < b) (hx : 0 < x) (hy : 0 < y) (hl : 0 < l) (hs : 0 < s)
    (hn : 0 < n) (hvb : 0 < vb) :
    (deriv (fun x ↦ y - b * x) x) ^ 2 * s / n + (deriv (fun y ↦ y - b * x) y) ^ 2 * l * s / n + (deriv (fun b ↦ y - b * x) b) ^ 2 * vb = (l + b ^ 2) * s / n + x ^ 2 * vb := by
  have hder1 : HasDerivAt (fun x ↦ y - b * x) _ x :=
    ((hasDerivAt_id' _).const_mul b).const_sub y
  have hder2 : HasDerivAt (fun y ↦ y - b * x) _ y :=
    (hasDerivAt_id' _).sub_const (b * x)
  have hder3 : HasDerivAt (fun b ↦ y - b * x) _ b :=
    ((hasDerivAt_id' _).mul_const x).const_sub y
  rw [hder1.deriv, hder2.deriv, hder3.deriv]
  ring

/-- At the Deming slope bf = (syy − l·sxx + Rf)/(2sxy), the derivative of the quadratic F equals Rf = √[(syy − l·sxx)² + 4l·sxy²]. -/
theorem slope_quadratic_deriv_at_deming_slope (l sxx syy sxy Rf bf : ℝ) (hl : 0 < l) (hsxx : 0 < sxx) (hsyy : 0 < syy) (hsxy : 0 < sxy)
    (eRf : Rf = √((syy - l * sxx) ^ 2 + 4 * l * sxy ^ 2))
    (ebf : bf = (syy - l * sxx + Rf) / (2 * sxy)) :
    deriv (fun b ↦ sxy * b ^ 2 + (l * sxx - syy) * b - l * sxy) bf = Rf := by
  subst ebf eRf
  have hder : HasDerivAt (fun b ↦ sxy * b ^ 2 + (l * sxx - syy) * b - l * sxy) _ ((syy - l * sxx + √((syy - l * sxx) ^ 2 + 4 * l * sxy ^ 2)) / (2 * sxy)) :=
    ((((hasDerivAt_id' _).fun_pow 2).const_mul sxy).fun_add ((hasDerivAt_id' _).const_mul (l * sxx - syy))).sub_const (l * sxy)
  rw [hder.deriv]
  grind

/-- The partial derivative of the Deming slope with respect to the first tool's centred sum of squares sxx is −l·bf/Rf. -/
theorem deming_slope_deriv_sxx (l sxx syy sxy Rf bf : ℝ) (hl : 0 < l) (hsxx : 0 < sxx) (hsyy : 0 < syy) (hsxy : 0 < sxy)
    (hne : Rf ≠ 0) (eRf : Rf = √((syy - l * sxx) ^ 2 + 4 * l * sxy ^ 2))
    (ebf : bf = (syy - l * sxx + Rf) / (2 * sxy)) :
    deriv (fun sxx ↦ (syy - l * sxx + √((syy - l * sxx) ^ 2 + 4 * l * sxy ^ 2)) / (2 * sxy)) sxx = (-l) * bf / Rf := by
  subst ebf eRf
  have hder : HasDerivAt (fun sxx ↦ (syy - l * sxx + √((syy - l * sxx) ^ 2 + 4 * l * sxy ^ 2)) / (2 * sxy)) _ sxx :=
    ((((hasDerivAt_id' _).const_mul l).const_sub syy).fun_add ((((((hasDerivAt_id' _).const_mul l).const_sub syy).fun_pow 2).add_const (4 * l * sxy ^ 2)).sqrt (by positivity))).div_const (2 * sxy)
  rw [hder.deriv]
  field_simp
  ring

/-- The partial derivative of the Deming slope with respect to the second tool's centred sum of squares syy is bf/Rf. -/
theorem deming_slope_deriv_syy (l sxx syy sxy Rf bf : ℝ) (hl : 0 < l) (hsxx : 0 < sxx) (hsyy : 0 < syy) (hsxy : 0 < sxy)
    (hne : Rf ≠ 0) (eRf : Rf = √((syy - l * sxx) ^ 2 + 4 * l * sxy ^ 2))
    (ebf : bf = (syy - l * sxx + Rf) / (2 * sxy)) :
    deriv (fun syy ↦ (syy - l * sxx + √((syy - l * sxx) ^ 2 + 4 * l * sxy ^ 2)) / (2 * sxy)) syy = bf / Rf := by
  subst ebf eRf
  have hder : HasDerivAt (fun syy ↦ (syy - l * sxx + √((syy - l * sxx) ^ 2 + 4 * l * sxy ^ 2)) / (2 * sxy)) _ syy :=
    (((hasDerivAt_id' _).sub_const (l * sxx)).fun_add (((((hasDerivAt_id' _).sub_const (l * sxx)).fun_pow 2).add_const (4 * l * sxy ^ 2)).sqrt (by positivity))).div_const (2 * sxy)
  rw [hder.deriv]
  field_simp
  ring

/-- The partial derivative of the Deming slope with respect to the centred sum of products sxy is (l − bf²)/Rf. -/
theorem deming_slope_deriv_sxy (l sxx syy sxy Rf bf : ℝ) (hl : 0 < l) (hsxx : 0 < sxx) (hsyy : 0 < syy) (hsxy : 0 < sxy)
    (hne : Rf ≠ 0) (eRf : Rf = √((syy - l * sxx) ^ 2 + 4 * l * sxy ^ 2))
    (ebf : bf = (syy - l * sxx + Rf) / (2 * sxy)) :
    deriv (fun sxy ↦ (syy - l * sxx + √((syy - l * sxx) ^ 2 + 4 * l * sxy ^ 2)) / (2 * sxy)) sxy = (l - bf ^ 2) / Rf := by
  subst ebf eRf
  have hder : HasDerivAt (fun sxy ↦ (syy - l * sxx + √((syy - l * sxx) ^ 2 + 4 * l * sxy ^ 2)) / (2 * sxy)) _ sxy :=
    ((((((hasDerivAt_id' _).fun_pow 2).const_mul (4 * l)).const_add ((syy - l * sxx) ^ 2)).sqrt (by positivity)).const_add (syy - l * sxx)).fun_div ((hasDerivAt_id' _).const_mul 2) (by positivity)
  rw [hder.deriv]
  grind

end DemingRegressionForMatchingTwoXrf
